import Mathlib

/-!
# Internal quantum efficiency of a Schottky photodiode

Steady monochromatic light enters an n-type Schottky photodiode at normal incidence through a non-absorbing front contact. Each absorbed photon creates one electron–hole pair. All pairs created in the depletion region are collected. In the field-free base behind it, which has no back surface, holes diffuse and recombine with uniform diffusion coefficient D and lifetime τ at low injection. The light-induced hole density is zero at the depletion edge and bounded deep in the base.

Here al is the absorption coefficient, w the width of the depletion region and ell = √(Dτ) the hole diffusion length in the base. The expression 1 − exp(−al·w)/(1 + al·ell) is the internal quantum efficiency, the number of collected pairs per photon that enters the semiconductor. The theorems take this expression as given and concern its derivatives.
-/

open Real

namespace InternalQuantumEfficiencyOfASchottky

/-- The derivative of the internal quantum efficiency with respect to the absorption coefficient, taken at zero absorption, is the sum of the depletion width and the diffusion length. -/
theorem deriv_internal_efficiency_at_zero_absorption (w ell : ℝ) (hw : 0 < w) (hell : 0 < ell) (hne : 1 + 0 * ell ≠ 0) :
    deriv (fun al ↦ 1 - exp ((-al) * w) / (1 + al * ell)) 0 = w + ell := by
  have hder : HasDerivAt (fun al ↦ 1 - exp ((-al) * w) / (1 + al * ell)) _ 0 :=
    (((hasDerivAt_id' _).fun_neg.mul_const w).exp.fun_div (((hasDerivAt_id' _).mul_const ell).const_add 1) (by positivity)).const_sub 1
  rw [hder.deriv]
  simp
  ring

/-- The derivative of the internal quantum efficiency with respect to the depletion width, divided by its derivative with respect to the diffusion length, is one plus the product of absorption coefficient and diffusion length. -/
theorem ratio_of_width_and_diffusion_length_sensitivities (al w ell : ℝ) (hal : 0 < al) (hw : 0 < w) (hell : 0 < ell)
    (hne : deriv (fun ell ↦ 1 - exp ((-al) * w) / (1 + al * ell)) ell ≠ 0) :
    deriv (fun w ↦ 1 - exp ((-al) * w) / (1 + al * ell)) w / deriv (fun ell ↦ 1 - exp ((-al) * w) / (1 + al * ell)) ell = 1 + al * ell := by
  have hder1 : HasDerivAt (fun w ↦ 1 - exp ((-al) * w) / (1 + al * ell)) _ w :=
    (((hasDerivAt_id' _).const_mul (-al)).exp.div_const (1 + al * ell)).const_sub 1
  have hder2 : HasDerivAt (fun ell ↦ 1 - exp ((-al) * w) / (1 + al * ell)) _ ell :=
    ((hasDerivAt_const _ (exp ((-al) * w))).fun_div (((hasDerivAt_id' _).const_mul al).const_add 1) (by positivity)).const_sub 1
  rw [hder1.deriv, hder2.deriv]
  field_simp
  ring

end InternalQuantumEfficiencyOfASchottky
